import Mathlib

/-!
# Velocity and Coulomb coupling in graphene with exchange

In a neutral graphene sheet at zero temperature, exchange through the instantaneous Coulomb interaction changes the slope of the Dirac cone. The interaction is treated to first order, and the band energy is taken for wave vectors far below the cutoff.

k is the distance in wave vector from the Dirac point, L the cutoff wave vector and v the velocity before exchange is added. The velocity w is q²/(16π ε₀ κ ħ), with q the elementary charge and κ the dielectric constant of the surroundings.

The dimensionless coupling is α = q²/(4π ε₀ κ ħ u), where u is the velocity at the current cutoff. a0 is its value at the initial cutoff, and l is the natural logarithm of the initial cutoff divided by the lowered one.
-/

open Real

namespace VelocityAndCoulombCouplingInGraphene

/-- The upper band's energy divided by ħ, measured from the Dirac point, is k·(v + w·(ln(4L/k) − 1/2)). Its derivative with respect to k, the local velocity, is v + w·(ln(4L/k) − 3/2). -/
theorem local_slope_of_exchange_corrected_band (k L v w : ℝ) (hk : 0 < k) (hL : 0 < L) (hv : 0 < v) (hw : 0 < w) :
    deriv (fun k ↦ k * (v + w * (log (4 * L / k) - 1 / 2))) k = v + w * (log (4 * L / k) - 3 / 2) := by
  have hder : HasDerivAt (fun k ↦ k * (v + w * (log (4 * L / k) - 1 / 2))) _ k :=
    (hasDerivAt_id' _).fun_mul ((((((hasDerivAt_const _ (4 * L)).fun_div (hasDerivAt_id' _) (by positivity)).log (by positivity)).sub_const (1 / 2)).const_mul w).const_add v)
  rw [hder.deriv]
  field_simp
  ring

/-- The coupling α(l) = a0/(1 + a0·l/4) satisfies the flow equation dα/dl = −α²/4. -/
theorem running_coupling_satisfies_flow_equation (a0 l : ℝ) (ha0 : 0 < a0) (hl : 0 < l) :
    deriv (fun l ↦ a0 / (1 + a0 * l / 4)) l = (-(a0 / (1 + a0 * l / 4)) ^ 2) / 4 := by
  have hder : HasDerivAt (fun l ↦ a0 / (1 + a0 * l / 4)) _ l :=
    (hasDerivAt_const _ a0).fun_div ((((hasDerivAt_id' _).const_mul a0).div_const 4).const_add 1) (by positivity)
  rw [hder.deriv]
  field_simp
  ring

end VelocityAndCoulombCouplingInGraphene
